import Mathlib

/-!
# Isolation resistor between a pad and a transistor gate with two clamps

A primary clamp connects a pad to ground. A series resistor r leads from the pad to a transistor gate, and a secondary clamp leads from the gate to ground. At current I, the conducting primary clamp has the voltage v1 + r1·I and the conducting secondary clamp v2 + r2·I.

With the pad held at the constant voltage vp, vgs is the steady gate voltage. The highest permitted gate voltage is vox, and the minimum series resistance for it is r2·(vp − vox)/(vox − v2). In the transient, cg is the capacitance from gate to ground, t the time since the gate was at v2, tau the time constant and traj the gate voltage at time t.

The initial pad voltage is the voltage across the primary clamp when a capacitor charged to v0 starts to discharge through the resistor r0 and this clamp, with the gate branch disconnected.
-/

open Real

namespace IsolationResistorBetweenAPadAnd

/-- The derivative of the steady gate voltage with respect to the series resistance r is −r2·(vp − v2)/(r + r2)². -/
theorem deriv_steady_gate_voltage_wrt_series_resistance (r r2 v2 vp : ℝ) (hr : 0 < r) (hr2 : 0 < r2) (hv2 : 0 < v2) (hvp : 0 < vp) :
    deriv (fun r ↦ (r * v2 + r2 * vp) / (r + r2)) r = (-r2) * (vp - v2) / (r + r2) ^ 2 := by
  have hder : HasDerivAt (fun r ↦ (r * v2 + r2 * vp) / (r + r2)) _ r :=
    (((hasDerivAt_id' _).mul_const v2).add_const (r2 * vp)).fun_div ((hasDerivAt_id' _).add_const r2) (by positivity)
  rw [hder.deriv]
  ring

/-- With the minimum series resistance inserted for r, the formula for the steady gate voltage gives the highest permitted gate voltage vox. -/
theorem steady_gate_voltage_at_minimum_resistance (r2 v2 vp vox : ℝ) (hr2 : 0 < r2) (hv2 : 0 < v2) (hvp : 0 < vp) (hvox : 0 < vox)
    (hne : r2 * (vp - vox) / (vox - v2) + r2 ≠ 0) (hne1 : vox - v2 ≠ 0) :
    (r2 * (vp - vox) / (vox - v2) * v2 + r2 * vp) / (r2 * (vp - vox) / (vox - v2) + r2) = vox := by
  grind

/-- The exponential gate voltage traj satisfies the current balance at the gate: the charging current of cg equals the current through the series resistor minus the current through the conducting secondary clamp. -/
theorem gate_transient_satisfies_current_balance (t r r2 v2 vp cg tau vgs traj : ℝ) (ht : 0 < t) (hr : 0 < r) (hr2 : 0 < r2)
    (hv2 : 0 < v2) (hvp : 0 < vp) (hcg : 0 < cg) (etau : tau = cg * r * r2 / (r + r2))
    (evgs : vgs = (r * v2 + r2 * vp) / (r + r2))
    (etraj : traj = vgs - (vgs - v2) * exp ((-t) / tau)) :
    cg * deriv (fun t ↦ (r * v2 + r2 * vp) / (r + r2) - ((r * v2 + r2 * vp) / (r + r2) - v2) * exp ((-t) / (cg * r * r2 / (r + r2)))) t = (vp - traj) / r - (traj - v2) / r2 := by
  subst etraj evgs etau
  have hder : HasDerivAt (fun t ↦ (r * v2 + r2 * vp) / (r + r2) - ((r * v2 + r2 * vp) / (r + r2) - v2) * exp ((-t) / (cg * r * r2 / (r + r2)))) _ t :=
    (((hasDerivAt_id' _).fun_neg.div_const (cg * r * r2 / (r + r2))).exp.const_mul ((r * v2 + r2 * vp) / (r + r2) - v2)).const_sub ((r * v2 + r2 * vp) / (r + r2))
  rw [hder.deriv]
  field_simp
  ring

/-- The derivative of the minimum series resistance with respect to the secondary clamp parameter v2 is r2·(vp − vox)/(vox − v2)². -/
theorem deriv_minimum_resistance_wrt_v2 (r2 v2 vp vox : ℝ) (hr2 : 0 < r2) (hv2 : 0 < v2) (hvp : 0 < vp) (hvox : 0 < vox)
    (hne : vox - v2 ≠ 0) (hne1 : (vox - v2) ^ 2 ≠ 0) :
    deriv (fun v2 ↦ r2 * (vp - vox) / (vox - v2)) v2 = r2 * (vp - vox) / (vox - v2) ^ 2 := by
  have hder : HasDerivAt (fun v2 ↦ r2 * (vp - vox) / (vox - v2)) _ v2 :=
    (hasDerivAt_const _ (r2 * (vp - vox))).fun_div ((hasDerivAt_id' _).const_sub vox) hne
  rw [hder.deriv]
  ring

/-- The derivative of the minimum series resistance with respect to the highest permitted gate voltage vox is −r2·(vp − v2)/(vox − v2)². -/
theorem deriv_minimum_resistance_wrt_vox (r2 v2 vp vox : ℝ) (hr2 : 0 < r2) (hv2 : 0 < v2) (hvp : 0 < vp) (hvox : 0 < vox)
    (hne : vox - v2 ≠ 0) (hne1 : (vox - v2) ^ 2 ≠ 0) :
    deriv (fun vox ↦ r2 * (vp - vox) / (vox - v2)) vox = (-r2) * (vp - v2) / (vox - v2) ^ 2 := by
  have hder : HasDerivAt (fun vox ↦ r2 * (vp - vox) / (vox - v2)) _ vox :=
    (((hasDerivAt_id' _).const_sub vp).const_mul r2).fun_div ((hasDerivAt_id' _).sub_const v2) hne
  rw [hder.deriv]
  ring

/-- The derivative of the initial pad voltage with respect to the primary clamp parameter r1 is r0·(v0 − v1)/(r0 + r1)². -/
theorem deriv_initial_pad_voltage_wrt_r1 (r0 r1 v0 v1 : ℝ) (hr0 : 0 < r0) (hr1 : 0 < r1) (hv0 : 0 < v0) (hv1 : 0 < v1) :
    deriv (fun r1 ↦ (r0 * v1 + r1 * v0) / (r0 + r1)) r1 = r0 * (v0 - v1) / (r0 + r1) ^ 2 := by
  have hder : HasDerivAt (fun r1 ↦ (r0 * v1 + r1 * v0) / (r0 + r1)) _ r1 :=
    (((hasDerivAt_id' _).mul_const v0).const_add (r0 * v1)).fun_div ((hasDerivAt_id' _).const_add r0) (by positivity)
  rw [hder.deriv]
  ring

end IsolationResistorBetweenAPadAnd
